import Mathlib

/-!
# Electrostatic clamping and gas cooling of a beam-heated wafer

A beam-heated conducting wafer in vacuum rests on supports on an electrostatic chuck, cooled by gas in the gap. The layers are flat and laterally uniform; dielectric and gas (relative permittivity 1) carry no free charge. Energies, charges, heat capacity and thermal resistance refer to unit area.

All symbols are positive: es is the vacuum permittivity, Vs the electrode potential (wafer at zero), ds the dielectric's thickness, Ks its relative permittivity, us a trial potential at the dielectric–gas interface, xs the variable gap width, gs the resting gap width, and ps the gas pressure. Ps stands for the clamping pressure (es/2)·(Vs/(gs + ds/Ks))². The gas's heat-transfer coefficient is assumed to be Cs·ps. qs is the absorbed heat flux, Hs the heat capacity of the uniform-temperature wafer, ts the time since beam switch-on, Ds the permitted temperature rise, and Rs a pressure-independent thermal resistance in series with the gas.
-/

open Real

namespace ElectrostaticClampingAndGasCoolingOf

/-- The field energy of a potential that is linear in each layer and equals us at the interface is the stored energy es·Vs²/(2(xs + ds/Ks)) plus a positive multiple of the squared deviation of us from Vs·xs/(xs + ds/Ks). -/
theorem trial_field_energy_eq_stored_energy_add_square (xs ds Ks Vs es us : ℝ) (hxs : 0 < xs) (hds : 0 < ds) (hKs : 0 < Ks) (hVs : 0 < Vs)
    (hes : 0 < es) (hus : 0 < us) :
    es * (Ks * (Vs - us) ^ 2 / ds + us ^ 2 / xs) / 2 = es * Vs ^ 2 / (2 * (xs + ds / Ks)) + es * (Ks / ds + 1 / xs) * (us - Vs * xs / (xs + ds / Ks)) ^ 2 / 2 := by
  field_simp
  ring

/-- At constant voltage and pressure, the potential energy (stored energy minus the work of the voltage source and of the gas) has the derivative es·Vs²/(2(xs + ds/Ks)²) − ps with respect to the gap width. -/
theorem potential_energy_slope_at_constant_voltage (xs ds Ks Vs es ps : ℝ) (hxs : 0 < xs) (hds : 0 < ds) (hKs : 0 < Ks) (hVs : 0 < Vs)
    (hes : 0 < es) (hps : 0 < ps) :
    deriv (fun xs ↦ es * Vs ^ 2 / (2 * (xs + ds / Ks)) - Vs * es * Vs / (xs + ds / Ks) - ps * xs) xs = es * Vs ^ 2 / (2 * (xs + ds / Ks) ^ 2) - ps := by
  have hder : HasDerivAt (fun xs ↦ es * Vs ^ 2 / (2 * (xs + ds / Ks)) - Vs * es * Vs / (xs + ds / Ks) - ps * xs) _ xs :=
    (((hasDerivAt_const _ (es * Vs ^ 2)).fun_div (((hasDerivAt_id' _).add_const (ds / Ks)).const_mul 2) (by positivity)).fun_sub ((hasDerivAt_const _ (Vs * es * Vs)).fun_div ((hasDerivAt_id' _).add_const (ds / Ks)) (by positivity))).fun_sub ((hasDerivAt_id' _).const_mul ps)
  rw [hder.deriv]
  field_simp
  ring

/-- At the resting gap width gs, the derivative of the constant-voltage potential energy −es·Vs²/(2(xs + ds/Ks)) − ps·xs with respect to the gap width equals the clamping pressure minus the gas pressure. -/
theorem slope_at_rest_eq_clamping_pressure_sub_gas_pressure (ds gs Ks Vs es ps : ℝ) (hds : 0 < ds) (hgs : 0 < gs) (hKs : 0 < Ks) (hVs : 0 < Vs)
    (hes : 0 < es) (hps : 0 < ps) :
    deriv (fun xs ↦ (-es) * Vs ^ 2 / (2 * (xs + ds / Ks)) - ps * xs) gs = es / 2 * (Vs / (gs + ds / Ks)) ^ 2 - ps := by
  have hder : HasDerivAt (fun xs ↦ (-es) * Vs ^ 2 / (2 * (xs + ds / Ks)) - ps * xs) _ gs :=
    ((hasDerivAt_const _ ((-es) * Vs ^ 2)).fun_div (((hasDerivAt_id' _).add_const (ds / Ks)).const_mul 2) (by positivity)).fun_sub ((hasDerivAt_id' _).const_mul ps)
  rw [hder.deriv]
  field_simp
  ring

/-- The temperature rise θ = (qs/(Cs·ps))·(1 − exp(−Cs·ps·ts/Hs)) satisfies the wafer's heat balance: Hs times its time derivative equals the absorbed flux qs minus the flux Cs·ps·θ lost to the gas. -/
theorem temperature_rise_satisfies_heat_balance (ps ts Hs Cs qs : ℝ) (hps : 0 < ps) (hts : 0 < ts) (hHs : 0 < Hs) (hCs : 0 < Cs)
    (hqs : 0 < qs) :
    Hs * deriv (fun ts ↦ qs / (Cs * ps) * (1 - exp ((-Cs) * ps * ts / Hs))) ts = qs - Cs * ps * (qs / (Cs * ps) * (1 - exp ((-Cs) * ps * ts / Hs))) := by
  have hder : HasDerivAt (fun ts ↦ qs / (Cs * ps) * (1 - exp ((-Cs) * ps * ts / Hs))) _ ts :=
    ((((hasDerivAt_id' _).const_mul ((-Cs) * ps)).div_const Hs).exp.const_sub 1).const_mul (qs / (Cs * ps))
  rw [hder.deriv]
  field_simp
  ring

/-- For an isolated electrode with the fixed charge es·Vs/(gs + ds/Ks), the derivative of the potential energy with respect to the gap width equals the clamping pressure minus the gas pressure at every gap width xs. -/
theorem potential_energy_slope_at_constant_charge (xs ds gs Ks Vs es ps : ℝ) (hxs : 0 < xs) (hds : 0 < ds) (hgs : 0 < gs) (hKs : 0 < Ks)
    (hVs : 0 < Vs) (hes : 0 < es) (hps : 0 < ps) :
    deriv (fun xs ↦ (es * Vs / (gs + ds / Ks)) ^ 2 * (xs + ds / Ks) / (2 * es) - ps * xs) xs = es / 2 * (Vs / (gs + ds / Ks)) ^ 2 - ps := by
  have hder : HasDerivAt (fun xs ↦ (es * Vs / (gs + ds / Ks)) ^ 2 * (xs + ds / Ks) / (2 * es) - ps * xs) _ xs :=
    ((((hasDerivAt_id' _).add_const (ds / Ks)).const_mul ((es * Vs / (gs + ds / Ks)) ^ 2)).div_const (2 * es)).fun_sub ((hasDerivAt_id' _).const_mul ps)
  rw [hder.deriv]
  field_simp

/-- With the series resistance Rs, the permitted heat flux Ds/(1/(Cs·ps) + Rs) has the derivative Cs·Ds/(1 + Cs·ps·Rs)² with respect to the gas pressure. -/
theorem pressure_derivative_of_permitted_flux_with_series_resistance (ps Cs Rs Ds : ℝ) (hps : 0 < ps) (hCs : 0 < Cs) (hRs : 0 < Rs) (hDs : 0 < Ds) :
    deriv (fun ps ↦ Ds / (1 / (Cs * ps) + Rs)) ps = Cs * Ds / (1 + Cs * ps * Rs) ^ 2 := by
  have hder : HasDerivAt (fun ps ↦ Ds / (1 / (Cs * ps) + Rs)) _ ps :=
    (hasDerivAt_const _ Ds).fun_div (((hasDerivAt_const _ 1).fun_div ((hasDerivAt_id' _).const_mul Cs) (by positivity)).add_const Rs) (by positivity)
  rw [hder.deriv]
  field_simp
  ring

/-- With the series resistance Rs, the flux that gives the rise Ds at the clamping pressure Ps equals Cs·Ds·Ps, the flux ceiling without that resistance, divided by 1 + Cs·Ps·Rs. -/
theorem flux_bound_with_series_resistance_eq_reduced_ceiling (Ps Cs Rs Ds : ℝ) (hPs : 0 < Ps) (hCs : 0 < Cs) (hRs : 0 < Rs) (hDs : 0 < Ds) :
    Ds / (1 / (Cs * Ps) + Rs) = Cs * Ds * Ps / (1 + Cs * Ps * Rs) := by
  field_simp

end ElectrostaticClampingAndGasCoolingOf
